import Mathlib

/-!
# Relative gain of two coupled heater zones

Two heaters warm an inner zone 1 and an outer zone 2 of a plate that carries a wafer. Each zone has one temperature, and each heater delivers its power entirely to its own zone. Powers and temperatures are small steady-state deviations from an operating point.

The loss conductances of zones 1 and 2 to fixed surroundings are a and b, and q is the conductance between the zones. D = a·b + q·(a + b) is the determinant of the conductance matrix, which gives the heater powers from the zone temperatures. The gain from heater 1 to the temperature of zone 1 is (b + q)/D at fixed power of heater 2. The relative gain lam is this gain divided by the one at fixed temperature of zone 2. A decoupler computes the heater powers from the requested temperatures with the nominal conductance matrix.
-/

open Real

namespace RelativeGainOfTwoCoupledHeater

/-- The relative gain exceeds 1 by the square of the conductance between the zones, divided by the determinant of the conductance matrix. -/
theorem relative_gain_eq_one_add_coupling_term (a b q D lam : ℝ) (ha : 0 < a) (hb : 0 < b) (hq : 0 < q) (eD : D = a * b + q * (a + b))
    (elam : lam = (a + q) * (b + q) / D) :
    lam = 1 + q ^ 2 / D := by
  subst elam eD
  field_simp
  ring

/-- The factor 1 − 1/lam, which makes the gain matrix singular when it multiplies the gain from heater 1 to zone 1 alone, equals q²/((a + q)·(b + q)). -/
theorem singular_gain_factor_eq (a b q D lam : ℝ) (ha : 0 < a) (hb : 0 < b) (hq : 0 < q) (eD : D = a * b + q * (a + b))
    (elam : lam = (a + q) * (b + q) / D) :
    1 - 1 / lam = q ^ 2 / ((a + q) * (b + q)) := by
  subst elam eD
  field_simp
  ring

/-- When the true gain from heater 1 to zone 1 is below its nominal value by the fraction 1/lam, the decoupler passes the temperature requested for zone 2 on to zone 1 with the factor q/(a + q). -/
theorem decoupler_cross_coupling_at_critical_error (a b q D lam : ℝ) (ha : 0 < a) (hb : 0 < b) (hq : 0 < q) (eD : D = a * b + q * (a + b))
    (elam : lam = (a + q) * (b + q) / D) :
    q * (b + q) / (D * lam) = q / (a + q) := by
  subst elam eD
  field_simp

/-- The derivative of the relative gain with respect to the conductance q between the zones, at fixed loss conductances, is q·(2·a·b + q·(a + b))/D². -/
theorem deriv_relative_gain_wrt_coupling (a b q D : ℝ) (ha : 0 < a) (hb : 0 < b) (hq : 0 < q) (eD : D = a * b + q * (a + b)) :
    deriv (fun q ↦ (a + q) * (b + q) / (a * b + q * (a + b))) q = q * (2 * a * b + q * (a + b)) / D ^ 2 := by
  subst eD
  have hder : HasDerivAt (fun q ↦ (a + q) * (b + q) / (a * b + q * (a + b))) _ q :=
    (((hasDerivAt_id' _).const_add a).fun_mul ((hasDerivAt_id' _).const_add b)).fun_div (((hasDerivAt_id' _).mul_const (a + b)).const_add (a * b)) (by positivity)
  rw [hder.deriv]
  ring

end RelativeGainOfTwoCoupledHeater
